import Mathlib

/-!
# End stress in a sheared SiN cap on an aluminium guard ring

An SiN cap of thickness hs covers a long aluminium guard ring of width w and is anchored at x = 0 and x = w. A uniform shear traction t0 acts on its top in the +x direction. The cap is a linear elastic membrane without bending, with plane-strain modulus Ep = E/(1 − ν²). Stresses are thickness averages added by t0, with tension positive.

In the first theorem, ratcheting has removed all shear support from the metal, and the anchors yield elastically. s0 is the stress at x = 0, and sL and sR are the displacements of the left and right anchors per unit membrane force per unit ring length.

In the second, the anchors are fixed and the metal, of thickness H and shear modulus G, supports the cap elastically. ls = √(Ep·hs·H/G) is the shear-lag length.
-/

open Real

namespace EndStressInAShearedSin

/-- With elastic anchors and no shear support from the metal, the stated end stress s0 makes the net stretch of the cap equal to the displacement of the right anchor minus that of the left. -/
theorem end_stress_satisfies_anchor_compatibility (w t0 hs Ep sL sR s0 : ℝ) (hw : 0 < w) (ht0 : 0 < t0) (hhs : 0 < hs) (hEp : 0 < Ep)
    (hsL : 0 < sL) (hsR : 0 < sR)
    (es0 : s0 = t0 * w / (2 * hs) * (1 + 2 * sR * Ep * hs / w) / (1 + sL * Ep * hs / w + sR * Ep * hs / w)) :
    w / Ep * (s0 - t0 * w / (2 * hs)) = sR * (t0 * w - hs * s0) - sL * hs * s0 := by
  subst es0
  field_simp
  ring

/-- For the stated displacement profile of the elastically supported cap, the stress at x = 0, which is Ep times the slope there, equals (t0·ls/hs)·tanh(w/(2·ls)). -/
theorem end_stress_of_elastic_displacement_profile (w t0 hs Ep ls : ℝ) (hw : 0 < w) (ht0 : 0 < t0) (hhs : 0 < hs) (hEp : 0 < Ep)
    (hls : 0 < ls) :
    Ep * deriv (fun x ↦ t0 * ls ^ 2 / (Ep * hs) * (1 - cosh ((x - w / 2) / ls) / cosh (w / (2 * ls)))) 0 = t0 * ls / hs * tanh (w / (2 * ls)) := by
  have hder : HasDerivAt (fun x ↦ t0 * ls ^ 2 / (Ep * hs) * (1 - cosh ((x - w / 2) / ls) / cosh (w / (2 * ls)))) _ 0 :=
    (((((hasDerivAt_id' _).sub_const (w / 2)).div_const ls).cosh.div_const (cosh (w / (2 * ls)))).const_sub 1).const_mul (t0 * ls ^ 2 / (Ep * hs))
  rw [hder.deriv]
  simp only [Real.sinh_eq, Real.cosh_eq, Real.tanh_eq_sinh_div_cosh]
  field_simp
  ring

end EndStressInAShearedSin
